import Mathlib

/-!
# Hinge moments and lever arms in a planar elastic chain

A planar chain of rigid bonds joins the ends A and B, and identical elastic hinges let it bend. The line AB is the x-axis.

In the first theorem a force pulls along AB on a chain with three hinges. The ends cannot rotate, but one can slide sideways freely. a1, a2 and a3 are the force times the signed distances of the hinges from AB. The support adds a constant moment, so that the hinges carry a1 − m, a2 − m and a3 − m. The stored energy is the sum of the squares of these moments, divided by twice the hinge stiffness.

In the second theorem the part of the chain containing B turns counterclockwise by the angle ph about a hinge at (xb, yb), while the rest stays fixed. Before the turn, B is at (X, 0).
-/

open Real

namespace HingeMomentsAndLeverArmsIn

/-- For three hinges, the derivative of the sum of squared hinge moments with respect to m is zero when m is the mean of a1, a2 and a3. -/
theorem sum_sq_hinge_moments_stationary_at_mean (a1 a2 a3 : ℝ) :
    deriv (fun m ↦ (a1 - m) ^ 2 + (a2 - m) ^ 2 + (a3 - m) ^ 2) ((a1 + a2 + a3) / 3) = 0 := by
  have hder : HasDerivAt (fun m ↦ (a1 - m) ^ 2 + (a2 - m) ^ 2 + (a3 - m) ^ 2) _ ((a1 + a2 + a3) / 3) :=
    ((((hasDerivAt_id' _).const_sub a1).fun_pow 2).fun_add (((hasDerivAt_id' _).const_sub a2).fun_pow 2)).fun_add (((hasDerivAt_id' _).const_sub a3).fun_pow 2)
  rw [hder.deriv]
  ring

/-- The derivative of the x-coordinate of B with respect to the turning angle, taken at zero angle, equals the signed distance yb of the hinge from the line AB. -/
theorem deriv_end_position_eq_hinge_offset (X xb yb : ℝ) :
    deriv (fun ph ↦ xb + (X - xb) * cos ph - (0 - yb) * sin ph) 0 = yb := by
  have hder : HasDerivAt (fun ph ↦ xb + (X - xb) * cos ph - (0 - yb) * sin ph) _ 0 :=
    (((hasDerivAt_id' _).cos.const_mul (X - xb)).const_add xb).fun_sub ((hasDerivAt_id' _).sin.const_mul (0 - yb))
  rw [hder.deriv]
  norm_num

end HingeMomentsAndLeverArmsIn
